import Mathlib

/-!
# Scaling of AHₓ and A binding energies on stepped metal surfaces

A fragment AHₓ or the bare atom A binds to a series of stepped metal surfaces, each keeping its type of site. NN is the maximum number of hydrogens on A, and nn = NN − x is the valency left for the surface. Binding energies are counted positive, as minus the adsorption energy. Sn and SN are the metal-independent sp parts for AHₓ and A, and bb is the d part per bond, which varies with the metal. The binding energies are Sn + nn·bb and SN + NN·bb. If the sp parts also follow the metal, each gains ss·bb, with the same number ss.

In a separate model without ss, all bonds of an adsorbate share one filled orbital, lying Δ below the empty metal orbitals. Each bond has matrix element β, which varies at fixed Δ, and uu = 4β²/Δ². The slope of AHₓ against A binding is then (nn/NN)·√((1 + NN·uu)/(1 + nn·uu)).
-/

open Real

namespace ScalingOfAhAndABinding

/-- The binding energy of AHₓ is nn/NN times that of A plus the constant Sn − (nn/NN)·SN. -/
theorem fragment_binding_linear_in_atom_binding (nn NN bb Sn SN : ℝ) (hnn : 0 < nn) (hNN : 0 < NN) (hbb : 0 < bb) (hSn : 0 < Sn)
    (hSN : 0 < SN) :
    Sn + nn * bb = nn / NN * (SN + NN * bb) + Sn - nn / NN * SN := by
  field_simp
  ring

/-- At bb = 0, the derivative with respect to bb of the ratio of the AHₓ binding energy to that of A is −NN·(Sn − nn·SN/NN)/SN². -/
theorem deriv_binding_ratio_at_zero_d_energy (nn NN Sn SN : ℝ) (hnn : 0 < nn) (hNN : 0 < NN) (hSn : 0 < Sn) (hSN : 0 < SN)
    (hne : SN + NN * 0 ≠ 0) :
    deriv (fun bb ↦ (Sn + nn * bb) / (SN + NN * bb)) 0 = (-NN) * (Sn - nn * SN / NN) / SN ^ 2 := by
  have hder : HasDerivAt (fun bb ↦ (Sn + nn * bb) / (SN + NN * bb)) _ 0 :=
    (((hasDerivAt_id' _).const_mul nn).const_add Sn).fun_div (((hasDerivAt_id' _).const_mul NN).const_add SN) (by positivity)
  rw [hder.deriv]
  field_simp
  ring

/-- When the d part per bond equals SN/NN, the ratio of the AHₓ binding energy to that of A is the mean of Sn/SN and nn/NN. -/
theorem binding_ratio_at_crossover_eq_mean (nn NN Sn SN : ℝ) (hnn : 0 < nn) (hNN : 0 < NN) (hSn : 0 < Sn) (hSN : 0 < SN) :
    (Sn + nn * (SN / NN)) / (SN + NN * (SN / NN)) = (Sn / SN + nn / NN) / 2 := by
  field_simp
  ring

/-- With the sp response ss included, the derivative of the AHₓ binding energy with respect to bb, divided by that of the A binding energy, is 1 − (NN − nn)/(NN + ss). -/
theorem scaling_slope_with_sp_response (nn NN ss bb Sn SN : ℝ) (hnn : 0 < nn) (hNN : 0 < NN) (hss : 0 < ss) (hbb : 0 < bb)
    (hSn : 0 < Sn) (hSN : 0 < SN) (hne : deriv (fun bb ↦ SN + (NN + ss) * bb) bb ≠ 0) :
    deriv (fun bb ↦ Sn + (nn + ss) * bb) bb / deriv (fun bb ↦ SN + (NN + ss) * bb) bb = 1 - (NN - nn) / (NN + ss) := by
  have hder1 : HasDerivAt (fun bb ↦ Sn + (nn + ss) * bb) _ bb :=
    ((hasDerivAt_id' _).const_mul (nn + ss)).const_add Sn
  have hder2 : HasDerivAt (fun bb ↦ SN + (NN + ss) * bb) _ bb :=
    ((hasDerivAt_id' _).const_mul (NN + ss)).const_add SN
  rw [hder1.deriv, hder2.deriv]
  field_simp
  ring

/-- At ss = 0, the slope (nn + ss)/(NN + ss) changes with the sp response ss at the rate (NN − nn)/NN². -/
theorem deriv_scaling_slope_at_zero_sp_response (nn NN : ℝ) (hnn : 0 < nn) (hNN : 0 < NN) (hne : NN + 0 ≠ 0) :
    deriv (fun ss ↦ (nn + ss) / (NN + ss)) 0 = (NN - nn) / NN ^ 2 := by
  have hder : HasDerivAt (fun ss ↦ (nn + ss) / (NN + ss)) _ 0 :=
    ((hasDerivAt_id' _).const_add nn).fun_div ((hasDerivAt_id' _).const_add NN) (by positivity)
  rw [hder.deriv]
  ring

/-- When the sp response ss equals NN, the slope (nn + ss)/(NN + ss) is the mean of 1 and nn/NN. -/
theorem scaling_slope_at_sp_crossover_eq_mean (nn NN : ℝ) (hnn : 0 < nn) (hNN : 0 < NN) :
    (nn + NN) / (NN + NN) = (1 + nn / NN) / 2 := by
  field_simp
  ring

/-- At uu = 0, the slope for bonds sharing one adsorbate orbital changes with uu at the rate (nn/NN)·(NN − nn)/2. -/
theorem deriv_shared_orbital_slope_at_zero_coupling (nn NN : ℝ) (hnn : 0 < nn) (hNN : 0 < NN) (hne : 1 + nn * 0 ≠ 0) :
    deriv (fun uu ↦ nn / NN * √((1 + NN * uu) / (1 + nn * uu))) 0 = nn / NN * (NN - nn) / 2 := by
  have hder : HasDerivAt (fun uu ↦ nn / NN * √((1 + NN * uu) / (1 + nn * uu))) _ 0 :=
    (((((hasDerivAt_id' _).const_mul NN).const_add 1).fun_div (((hasDerivAt_id' _).const_mul nn).const_add 1) (by positivity)).sqrt (by positivity)).const_mul (nn / NN)
  rw [hder.deriv]
  simp
  ring

end ScalingOfAhAndABinding
